import Mathlib

/-!
# Gate-voltage slopes of a floating-gate transistor in depletion

An isolated floating gate with constant charge Qf lies between a control gate and a uniformly doped p-type silicon body in depletion. Only acceptors contribute space charge. ps is the band bending at the silicon surface, Ws the depletion depth, es the silicon permittivity, qs the elementary charge and Ns the acceptor density. The capacitances Cc, Co and Cp join the floating gate to the control gate, to the silicon surface through the tunnel oxide, and to electrodes at fixed potential, whose capacitance-weighted mean is Vp. V0 is the contact potential between floating gate and body. G·√ps is the magnitude of the channel's total depletion charge; its derivative with respect to ps is the depletion capacitance, Cds or Cd. The derivative of the floating-gate voltage with respect to ps is ms or mm, that of the control-gate voltage br.
-/

open Real

namespace GateVoltageSlopesOfAFloating

/-- The derivative of the depletion charge per area (in magnitude) with respect to the band bending equals the silicon permittivity divided by the depletion depth. -/
theorem deriv_depletion_charge_eq_permittivity_div_depth (es qs Ns ps Ws : ℝ) (hes : 0 < es) (hqs : 0 < qs) (hNs : 0 < Ns) (hps : 0 < ps)
    (eWs : Ws = √(2 * es * ps / (qs * Ns))) :
    deriv (fun ps ↦ qs * Ns * √(2 * es * ps / (qs * Ns))) ps = es / Ws := by
  subst eWs
  have hder : HasDerivAt (fun ps ↦ qs * Ns * √(2 * es * ps / (qs * Ns))) _ ps :=
    ((((hasDerivAt_id' _).const_mul (2 * es)).div_const (qs * Ns)).sqrt (by positivity)).const_mul (qs * Ns)
  rw [hder.deriv]
  field_simp

/-- The derivative of the control-gate voltage with respect to the band bending, at constant floating-gate charge, is ms + (ms·Cp + Cds)/Cc. -/
theorem deriv_control_gate_voltage_wrt_band_bending (ps Co Cp Cc G Qf V0 Vp Cds ms : ℝ) (hps : 0 < ps) (hCo : 0 < Co) (hCp : 0 < Cp)
    (hCc : 0 < Cc) (hG : 0 < G) (hQf : 0 < Qf) (hV0 : 0 < V0) (hVp : 0 < Vp)
    (eCds : Cds = deriv (fun ps ↦ G * √ps) ps) (ems : ms = 1 + Cds / Co) :
    deriv (fun ps ↦ V0 + ps + G * √ps / Co + (Cp * (V0 + ps + G * √ps / Co - Vp) + G * √ps - Qf) / Cc) ps = ms + (ms * Cp + Cds) / Cc := by
  subst ems eCds
  have hder1 : HasDerivAt (fun ps ↦ V0 + ps + G * √ps / Co + (Cp * (V0 + ps + G * √ps / Co - Vp) + G * √ps - Qf) / Cc) _ ps :=
    (((hasDerivAt_id' _).const_add V0).fun_add ((((hasDerivAt_id' _).sqrt (by positivity)).const_mul G).div_const Co)).fun_add ((((((((hasDerivAt_id' _).const_add V0).fun_add ((((hasDerivAt_id' _).sqrt (by positivity)).const_mul G).div_const Co)).sub_const Vp).const_mul Cp).fun_add (((hasDerivAt_id' _).sqrt (by positivity)).const_mul G)).sub_const Qf).div_const Cc)
  have hder2 : HasDerivAt (fun ps ↦ G * √ps) _ ps :=
    ((hasDerivAt_id' _).sqrt (by positivity)).const_mul G
  rw [hder1.deriv, hder2.deriv]
  ring

/-- The floating-gate slope mm, divided by the coupling ratio that contains the tunnel-oxide and depletion capacitances in series, equals the control-gate slope br. -/
theorem control_gate_slope_eq_floating_gate_slope_div_series_coupling_ratio (Co Cp Cc Cd mm br : ℝ) (hCo : 0 < Co) (hCp : 0 < Cp) (hCc : 0 < Cc) (hCd : 0 < Cd)
    (emm : mm = 1 + Cd / Co) (ebr : br = mm + (mm * Cp + Cd) / Cc) :
    mm * (Cc + Cp + Co * Cd / (Co + Cd)) / Cc = br := by
  subst ebr emm
  field_simp
  ring

/-- If the floating-gate slope mm is divided by the coupling ratio Cc/(Cc + Cp + Co), which contains the full tunnel-oxide capacitance, the result exceeds the control-gate slope br by Co/Cc. -/
theorem excess_slope_from_full_oxide_coupling_ratio (Co Cp Cc Cd mm br : ℝ) (hCo : 0 < Co) (hCp : 0 < Cp) (hCc : 0 < Cc) (hCd : 0 < Cd)
    (emm : mm = 1 + Cd / Co) (ebr : br = mm + (mm * Cp + Cd) / Cc) :
    mm * (Cc + Cp + Co) / Cc - br = Co / Cc := by
  subst ebr emm
  field_simp
  ring

end GateVoltageSlopesOfAFloating
